import Mathlib

/-!
# Plasma profile and trap recombination in the drift layer of a SiC IGBT

A quasi-neutral electron–hole plasma fills a drift layer −d < x < d in steady state, with constant mobilities and lifetime. Holes enter at x = −d and electrons at x = d; the current of the other carrier vanishes at each end. d is half the layer width, L the ambipolar diffusion length, Dn and Dp are the electron and hole diffusion coefficients, and j is the total current density divided by the elementary charge.

Recombination through a trap is described without emission from the trap. k1 and k2 are its capture coefficients (cross section times thermal speed) for electrons and holes, and n1 and p1 are the electron and hole densities.
-/

open Real

namespace PlasmaProfileAndTrapRecombinationIn

/-- The plasma density profile has the slope j/(2Dn) with respect to x at x = d, the end where electrons enter. -/
theorem plasma_density_slope_at_electron_injecting_end (L d Dn Dp j : ℝ) (hL : 0 < L) (hd : 0 < d) (hDn : 0 < Dn) (hDp : 0 < Dp) (hj : 0 < j) :
    deriv (fun x ↦ j * L / (2 * (2 * Dn * Dp / (Dn + Dp))) * (cosh (x / L) / sinh (d / L) - (Dn - Dp) / (Dn + Dp) * sinh (x / L) / cosh (d / L))) d = j / (2 * Dn) := by
  have hder : HasDerivAt (fun x ↦ j * L / (2 * (2 * Dn * Dp / (Dn + Dp))) * (cosh (x / L) / sinh (d / L) - (Dn - Dp) / (Dn + Dp) * sinh (x / L) / cosh (d / L))) _ d :=
    ((((hasDerivAt_id' _).div_const L).cosh.div_const (sinh (d / L))).fun_sub ((((hasDerivAt_id' _).div_const L).sinh.const_mul ((Dn - Dp) / (Dn + Dp))).div_const (cosh (d / L)))).const_mul (j * L / (2 * (2 * Dn * Dp / (Dn + Dp))))
  rw [hder.deriv]
  field_simp
  ring

/-- If the fraction of traps holding an electron is k1·n1/(k1·n1 + k2·p1), the electron capture rate per trap is k1·k2·n1·p1/(k1·n1 + k2·p1). -/
theorem electron_capture_rate_per_trap (k1 k2 n1 p1 : ℝ) (hk1 : 0 < k1) (hk2 : 0 < k2) (hn1 : 0 < n1) (hp1 : 0 < p1) :
    k1 * n1 * (1 - k1 * n1 / (k1 * n1 + k2 * p1)) = k2 * p1 * k1 * n1 / (k1 * n1 + k2 * p1) := by
  field_simp
  ring

/-- The low-injection trap lifetimes of electrons and holes, 1/k1 and 1/k2 when multiplied by the trap density, add up to the high-injection trap lifetime multiplied by the same density. -/
theorem low_level_trap_lifetimes_add_to_high_level_lifetime (k1 k2 : ℝ) (hk1 : 0 < k1) (hk2 : 0 < k2) :
    1 / k1 + 1 / k2 = 1 / (k1 * k2 / (k1 + k2)) := by
  field_simp
  ring

end PlasmaProfileAndTrapRecombinationIn
